import Mathlib

/-!
# Extinction-ratio penalty inferred from three sensitivity readings

A receiver with signal-independent Gaussian noise detects equally likely ones and zeros with optical power ratio rr (extinction ratio). Its sensitivity, the average power needed for a fixed bit-error rate, is the penalty-free sensitivity times the penalty δ = (rr+1)/(rr−1). The laser emits power eta·(current−ith), with constant threshold ith; the drive currents ib±w/2 (bias ib, full swing w) both exceed threshold. At fixed swing, sensitivity is linear in bias.

Sensitivity readings sa, sb, sc at biases ib−dd, ib, ib+dd have independent errors of standard deviation u. Their least-squares line has slope ksym = (sc−sa)/(2·dd) and height msym = (sa+sb+sc)/3 at ib. From it one infers the penalty-free sensitivity ksym·w/2, the penalty dsym = 2·msym/(ksym·w) at ib, and the threshold isym = ib−msym/ksym. Calibration errors are a common gain factor g or a common offset z in the readings.
-/

open Real

namespace ExtinctionRatioPenaltyInferredFromThree

/-- For the power levels eta·(ib ± w/2 − ith), the penalty computed from their ratio is 2·(ib − ith)/w, independent of eta. -/
theorem penalty_from_bias_threshold_and_swing (w ib ith eta : ℝ) (hw : 0 < w) (hib : 0 < ib) (hith : 0 < ith) (heta : 0 < eta)
    (hne : eta * (ib + w / 2 - ith) / (eta * (ib - w / 2 - ith)) - 1 ≠ 0)
    (hne1 : eta * (ib - w / 2 - ith) ≠ 0) :
    (eta * (ib + w / 2 - ith) / (eta * (ib - w / 2 - ith)) + 1) / (eta * (ib + w / 2 - ith) / (eta * (ib - w / 2 - ith)) - 1) = 2 * (ib - ith) / w := by
  grind

/-- The extinction ratio is recovered from the penalty δ = (rr+1)/(rr−1) by the same formula: (δ+1)/(δ−1) = rr. -/
theorem penalty_formula_is_its_own_inverse (rr : ℝ) (hrr : 0 < rr) (hne : (rr + 1) / (rr - 1) - 1 ≠ 0) (hne1 : rr - 1 ≠ 0) :
    ((rr + 1) / (rr - 1) + 1) / ((rr + 1) / (rr - 1) - 1) = rr := by
  field_simp
  ring

/-- The squared partial derivatives of the linearity check sa − 2·sb + sc with respect to the three readings sum to 6. This sum is the factor multiplying u² in the variance of the check. -/
theorem linearity_check_squared_partials_sum_to_six (sa sb sc : ℝ) (hsa : 0 < sa) (hsb : 0 < sb) (hsc : 0 < sc) :
    (deriv (fun sa ↦ sa - 2 * sb + sc) sa) ^ 2 + (deriv (fun sb ↦ sa - 2 * sb + sc) sb) ^ 2 + (deriv (fun sc ↦ sa - 2 * sb + sc) sc) ^ 2 = 6 := by
  have hder1 : HasDerivAt (fun sa ↦ sa - 2 * sb + sc) _ sa :=
    ((hasDerivAt_id' _).sub_const (2 * sb)).add_const sc
  have hder2 : HasDerivAt (fun sb ↦ sa - 2 * sb + sc) _ sb :=
    (((hasDerivAt_id' _).const_mul 2).const_sub sa).add_const sc
  have hder3 : HasDerivAt (fun sc ↦ sa - 2 * sb + sc) _ sc :=
    (hasDerivAt_id' _).const_add (sa - 2 * sb)
  rw [hder1.deriv, hder2.deriv, hder3.deriv]
  ring

/-- The squared partial derivatives of the fitted slope with respect to sa and sc, summed and divided by ksym², equal 2/(sc − sa)². This is the factor multiplying u² in the relative variance of the slope. -/
theorem slope_relative_variance_factor (dd sa sc ksym : ℝ) (hdd : 0 < dd) (hsa : 0 < sa) (hsc : 0 < sc) (hne : ksym ^ 2 ≠ 0)
    (hne1 : (sc - sa) ^ 2 ≠ 0) (eksym : ksym = (sc - sa) / (2 * dd)) :
    ((deriv (fun sa ↦ (sc - sa) / (2 * dd)) sa) ^ 2 + (deriv (fun sc ↦ (sc - sa) / (2 * dd)) sc) ^ 2) / ksym ^ 2 = 2 / (sc - sa) ^ 2 := by
  subst eksym
  have hder1 : HasDerivAt (fun sa ↦ (sc - sa) / (2 * dd)) _ sa :=
    ((hasDerivAt_id' _).const_sub sc).div_const (2 * dd)
  have hder2 : HasDerivAt (fun sc ↦ (sc - sa) / (2 * dd)) _ sc :=
    ((hasDerivAt_id' _).sub_const sa).div_const (2 * dd)
  rw [hder1.deriv, hder2.deriv]
  field_simp
  ring

/-- For δ = (rr+1)/(rr−1), the expression 2δ/(δ² − 1), which converts a small relative error of the penalty into that of the extinction ratio in magnitude, equals (rr² − 1)/(2·rr). -/
theorem error_magnification_in_terms_of_extinction_ratio (rr : ℝ) (hrr : 0 < rr) (hne : ((rr + 1) / (rr - 1)) ^ 2 - 1 ≠ 0) (hne1 : rr - 1 ≠ 0) :
    2 * ((rr + 1) / (rr - 1)) / (((rr + 1) / (rr - 1)) ^ 2 - 1) = (rr ^ 2 - 1) / (2 * rr) := by
  grind

/-- Multiplying all three readings by the same positive factor g leaves the inferred penalty dsym unchanged. -/
theorem common_gain_leaves_inferred_penalty_unchanged (g dd w sa sb sc ksym msym dsym : ℝ) (hg : 0 < g) (hdd : 0 < dd) (hw : 0 < w)
    (hsa : 0 < sa) (hsb : 0 < sb) (hsc : 0 < sc) (hne : ksym * w ≠ 0)
    (hne1 : (g * sc - g * sa) / (2 * dd) * w ≠ 0) (eksym : ksym = (sc - sa) / (2 * dd))
    (emsym : msym = (sa + sb + sc) / 3) (edsym : dsym = 2 * msym / (ksym * w)) :
    2 * ((g * sa + g * sb + g * sc) / 3) / ((g * sc - g * sa) / (2 * dd) * w) = dsym := by
  subst edsym emsym eksym
  field_simp

/-- Adding the same positive offset z to all three readings raises the inferred penalty by z/(ksym·w/2), the offset divided by the inferred penalty-free sensitivity. -/
theorem common_offset_shifts_inferred_penalty (z dd w sa sb sc ksym msym dsym : ℝ) (hz : 0 < z) (hdd : 0 < dd) (hw : 0 < w)
    (hsa : 0 < sa) (hsb : 0 < sb) (hsc : 0 < sc) (hne : ksym * w ≠ 0)
    (hne1 : (sc + z - (sa + z)) / (2 * dd) * w ≠ 0) (hne2 : ksym * w / 2 ≠ 0)
    (eksym : ksym = (sc - sa) / (2 * dd)) (emsym : msym = (sa + sb + sc) / 3)
    (edsym : dsym = 2 * msym / (ksym * w)) :
    2 * ((sa + sb + sc + 3 * z) / 3) / ((sc + z - (sa + z)) / (2 * dd) * w) - dsym = z / (ksym * w / 2) := by
  subst edsym emsym eksym
  field_simp
  ring

/-- Adding the same positive offset z to the three readings, with the slope ksym kept the same, shifts the inferred laser threshold by −z/ksym. -/
theorem common_offset_shifts_inferred_threshold (z dd sa sb sc ib ksym msym isym : ℝ) (hz : 0 < z) (hdd : 0 < dd) (hsa : 0 < sa)
    (hsb : 0 < sb) (hsc : 0 < sc) (hib : 0 < ib) (hne : ksym ≠ 0)
    (eksym : ksym = (sc - sa) / (2 * dd)) (emsym : msym = (sa + sb + sc) / 3)
    (eisym : isym = ib - msym / ksym) :
    ib - (sa + sb + sc + 3 * z) / 3 / ksym - isym = (-z) / ksym := by
  subst eisym emsym eksym
  ring

end ExtinctionRatioPenaltyInferredFromThree
